import Mathlib

/-!
# Voltage pulse for a zero-velocity landing in an electrostatic switch

A rigid plate of mass m on a linear spring of stiffness k moves without damping toward a parallel electrode. The gap at rest is g, the overlap area A, the permittivity ε, and the field is uniform over A. The plate starts from rest at displacement x = 0 under a constant voltage V. The voltage is then removed by shorting, and the plate coasts to a contact at x_c < g.

The symbols are s = x/g, bt = εAV²/(kg³) and cc = x_c/g. The capacitance relative to its rest value is 1/(1 − s). While the voltage is on, the speed v obeys mv²/(kg²) = bt·s/(1 − s) − s². For arrival with zero velocity, the voltage must be removed at x/g = R/(1 + R), where R = cc²/bt.
-/

open Real

namespace VoltagePulseForAZeroVelocity

/-- The derivative of the relative capacitance 1/(1 − s) with respect to s is 1/(1 − s)². -/
theorem deriv_relative_capacitance (s : ℝ) (hs : 0 < s) (hne : 1 - s ≠ 0) (hne1 : (1 - s) ^ 2 ≠ 0) :
    deriv (fun s ↦ 1 / (1 - s)) s = 1 / (1 - s) ^ 2 := by
  have hder : HasDerivAt (fun s ↦ 1 / (1 - s)) _ s :=
    (hasDerivAt_const _ 1).fun_div ((hasDerivAt_id' _).const_sub 1) hne
  rw [hder.deriv]
  ring

/-- The expression for mv²/(kg²) with the voltage on equals the product of s/(1 − s) and bt − s(1 − s). -/
theorem driven_kinetic_energy_factorization (s bt : ℝ) (hs : 0 < s) (hbt : 0 < bt) (hne : 1 - s ≠ 0) :
    bt * s / (1 - s) - s ^ 2 = s / (1 - s) * (bt - s * (1 - s)) := by
  field_simp

/-- For R = cc/(1 − cc), the removal position R/(1 + R) equals the contact position cc, both in units of the rest gap. -/
theorem removal_position_eq_contact_position (cc : ℝ) (hcc : 0 < cc) (hne : 1 + cc / (1 - cc) ≠ 0) (hne1 : 1 - cc ≠ 0) :
    cc / (1 - cc) / (1 + cc / (1 - cc)) = cc := by
  field_simp
  ring

end VoltagePulseForAZeroVelocity
